import Mathlib

/-!
# Coherent phonon driven by a decaying shift of equilibrium

A laser pulse at time zero suddenly shifts the equilibrium position of the A1g vibrational coordinate in a model antimony film. The mode is harmonic and undamped, has constant angular frequency om, and starts at rest from the unexcited equilibrium. Am is the initial shift of the equilibrium position, and be is the rate of its exponential decay, so that the equilibrium position at time t is Am·exp(−be·t). The displacement is the sum of a decaying part and an oscillating part, and the first crest of the oscillating part comes at the time (π − arctan(be/om))/om. If a fraction r of the initial shift persists, the equilibrium position is Am·(r + (1 − r)·exp(−be·t)) instead. The symbol q stands for the ratio be/om.
-/

open Real

namespace CoherentPhononDrivenByADecaying

/-- The expression for the displacement of the mode under a fully decaying shift is zero at time zero. -/
theorem displacement_at_time_zero (Am om be : ℝ) (hAm : 0 < Am) (hom : 0 < om) (hbe : 0 < be) :
    Am * om ^ 2 / (om ^ 2 + be ^ 2) * (exp ((-be) * 0) - cos (om * 0) + be / om * sin (om * 0)) = 0 := by
  norm_num

/-- The derivative of the first crest time with respect to the angular frequency om, at fixed decay rate be, is −(π − arctan q − q/(1 + q²))/om², with q = be/om. -/
theorem deriv_first_crest_time_wrt_angular_frequency (om be : ℝ) (hom : 0 < om) (hbe : 0 < be) :
    deriv (fun om ↦ (π - arctan (be / om)) / om) om = (-(π - arctan (be / om) - be / om / (1 + (be / om) ^ 2))) / om ^ 2 := by
  have hder : HasDerivAt (fun om ↦ (π - arctan (be / om)) / om) _ om :=
    (((hasDerivAt_const _ be).fun_div (hasDerivAt_id' _) (by positivity)).arctan.const_sub π).fun_div (hasDerivAt_id' _) (by positivity)
  rw [hder.deriv]
  field_simp
  ring

/-- When a fraction r of the shift persists, the coefficients of −cos(om·t) and sin(om·t) in the displacement, each divided by the initial shift, have squares that add up to (1 + r²q²)/(1 + q²). -/
theorem sum_sq_oscillation_coefficients_persistent_shift (r q : ℝ) (hr : 0 < r) (hq : 0 < q) :
    ((1 + r * q ^ 2) / (1 + q ^ 2)) ^ 2 + ((1 - r) * q / (1 + q ^ 2)) ^ 2 = (1 + r ^ 2 * q ^ 2) / (1 + q ^ 2) := by
  field_simp
  ring

end CoherentPhononDrivenByADecaying
